import Mathlib

/-!
# Temperature and Potential in a Self-Heated Metal Contact

A steady current heats a metal body whose sides pass neither charge nor heat. Its two ends are held at temperature Ts and at potentials 0 and V1. The metal obeys the Wiedemann-Franz law κ = Ls·σ·T, with thermal conductivity κ, electrical conductivity σ and constant Lorenz number Ls. At potential p the squared temperature is then Ts² + p(V1 − p)/Ls.

One example is a cone of solid angle ω with constant κ, cut off by spherical end surfaces at radii a < b from its apex. A current of magnitude I flows radially inward. Position is given by s = 1/a − 1/r, where r is the distance from the apex. The value of s at the outer end is called sb or w, g = I√Ls/(ωκ), and Tprof is the temperature at s. The potential is zero at s = 0.
-/

open Real

namespace TemperatureAndPotentialInASelf

/-- The derivative of the squared temperature with respect to the potential is zero where the potential is half the applied voltage. -/
theorem deriv_sq_temperature_at_half_voltage_eq_zero (Ls Ts V1 : ℝ) (hLs : 0 < Ls) (hTs : 0 < Ts) (hV1 : 0 < V1) :
    deriv (fun p ↦ Ts ^ 2 + p * (V1 - p) / Ls) (V1 / 2) = 0 := by
  have hder : HasDerivAt (fun p ↦ Ts ^ 2 + p * (V1 - p) / Ls) _ (V1 / 2) :=
    (((hasDerivAt_id' _).fun_mul ((hasDerivAt_id' _).const_sub V1)).div_const Ls).const_add (Ts ^ 2)
  rw [hder.deriv]
  ring

/-- Where the potential is half the applied voltage, the squared temperature exceeds that of the ends by the squared voltage divided by four times the Lorenz number. -/
theorem sq_temperature_at_half_voltage (Ls Ts V1 : ℝ) (hLs : 0 < Ls) (hTs : 0 < Ts) (hV1 : 0 < V1) :
    Ts ^ 2 + V1 / 2 * (V1 - V1 / 2) / Ls = Ts ^ 2 + V1 ^ 2 / (4 * Ls) := by
  ring

/-- In the cone, the coordinate s at radius 2ab/(a + b) is half its value at the outer end. -/
theorem cone_radius_at_half_coordinate (a b sb : ℝ) (ha : 0 < a) (hb : 0 < b) (esb : sb = 1 / a - 1 / b) :
    1 / a - 1 / (2 * a * b / (a + b)) = sb / 2 := by
  subst esb
  field_simp
  ring

/-- In the cone, the derivative of the potential with respect to the coordinate s is the local temperature times √Ls·g. -/
theorem deriv_cone_potential_eq_temperature_mul_const (g s w Ls Ts Tprof : ℝ) (hg : 0 < g) (hs : 0 < s) (hw : 0 < w) (hLs : 0 < Ls)
    (hTs : 0 < Ts) (hne : cos (g * w / 2) ≠ 0)
    (eTprof : Tprof = Ts * cos (g * (s - w / 2)) / cos (g * w / 2)) :
    deriv (fun s ↦ √Ls * Ts * (sin (g * (s - w / 2)) + sin (g * w / 2)) / cos (g * w / 2)) s = √Ls * g * Tprof := by
  subst eTprof
  have hder : HasDerivAt (fun s ↦ √Ls * Ts * (sin (g * (s - w / 2)) + sin (g * w / 2)) / cos (g * w / 2)) _ s :=
    (((((hasDerivAt_id' _).sub_const (w / 2)).const_mul g).sin.add_const (sin (g * w / 2))).const_mul (√Ls * Ts)).div_const (cos (g * w / 2))
  rw [hder.deriv]
  ring

end TemperatureAndPotentialInASelf
